import Mathlib

/-!
# Last-collision height above an evaporation source

A disc of radius aa evaporates N atoms per second with a cosine law. Collisions (constant cross-section s) are counted on the undisturbed plume, outward along the axis from height zz; at the last-collision height this count equals one. With v the mean speed and g the mean relative speed of atoms flying parallel, gs = g/v, ℓ = Ns/v, and RR = gs·ℓ/π is the last-collision height of a point source in unbounded vacuum, proportional to N at fixed speeds. With the relative speed fixed at g, the disc's count is (2RR/aa²)(√(zz² + aa²) − zz), and its last-collision height is RR − aa²/(4RR) for RR ≥ aa/2. For a point source with an absorbing substrate at height HH and background gas of mean free path LL, the count is RR/zz − RR/HH + (HH − zz)/LL. These expressions are taken as given.
-/

open Real

namespace LastCollisionHeightAboveAnEvaporation

/-- At fixed relative speed, minus the derivative of the disc's collision count with respect to the height zz equals RR/(π·aa²) times 2π(1 − zz/√(zz² + aa²)), the solid angle that the disc subtends at that height. -/
theorem disc_collisions_per_unit_path_proportional_to_solid_angle (zz aa RR : ℝ) (hzz : 0 < zz) (haa : 0 < aa) (hRR : 0 < RR) :
    -deriv (fun zz ↦ 2 * RR / aa ^ 2 * (√(zz ^ 2 + aa ^ 2) - zz)) zz = RR / (π * aa ^ 2) * 2 * π * (1 - zz / √(zz ^ 2 + aa ^ 2)) := by
  have hder : HasDerivAt (fun zz ↦ 2 * RR / aa ^ 2 * (√(zz ^ 2 + aa ^ 2) - zz)) _ zz :=
    (((((hasDerivAt_id' _).fun_pow 2).add_const (aa ^ 2)).sqrt (by positivity)).fun_sub (hasDerivAt_id' _)).const_mul (2 * RR / aa ^ 2)
  rw [hder.deriv]
  field_simp
  ring

/-- For z_L = RR − aa²/(4RR) with z_L ≠ 0, the quantity RR·(dz_L/dRR)/z_L equals (4RR² + aa²)/(4RR² − aa²). For RR > aa/2 this is the local exponent d ln z_L/d ln RR of the disc's last-collision height at fixed relative speed. -/
theorem disc_last_collision_height_local_exponent (aa RR : ℝ) (haa : 0 < aa) (hRR : 0 < RR) (hne : RR - aa ^ 2 / (4 * RR) ≠ 0)
    (hne1 : 4 * RR ^ 2 - aa ^ 2 ≠ 0) :
    RR * deriv (fun RR ↦ RR - aa ^ 2 / (4 * RR)) RR / (RR - aa ^ 2 / (4 * RR)) = (4 * RR ^ 2 + aa ^ 2) / (4 * RR ^ 2 - aa ^ 2) := by
  have hder : HasDerivAt (fun RR ↦ RR - aa ^ 2 / (4 * RR)) _ RR :=
    (hasDerivAt_id' _).fun_sub ((hasDerivAt_const _ (aa ^ 2)).fun_div ((hasDerivAt_id' _).const_mul 4) (by positivity))
  rw [hder.deriv]
  field_simp
  ring

/-- At ℓ = π·aa/(3gs²), the point-source last-collision height gs·ℓ/π equals aa/(3gs). -/
theorem point_source_height_at_crossover_length (gs aa : ℝ) (hgs : 0 < gs) (haa : 0 < aa) :
    gs * (π * aa / (3 * gs ^ 2)) / π = aa / (3 * gs) := by
  field_simp

/-- For a point source with substrate and background gas, the collision count minus one, multiplied by −zz, equals the quadratic zz²/LL + (1 + RR/HH − HH/LL)·zz − RR. -/
theorem last_collision_condition_with_substrate_and_gas_as_quadratic (zz RR HH LL : ℝ) (hzz : 0 < zz) (hRR : 0 < RR) (hHH : 0 < HH) (hLL : 0 < LL) :
    (-zz) * (RR / zz - RR / HH + (HH - zz) / LL - 1) = zz ^ 2 / LL + (1 + RR / HH - HH / LL) * zz - RR := by
  field_simp
  ring

/-- For a point source with a substrate and no background gas, the collision count RR/zz − RR/HH equals one at the height zz = RR·HH/(RR + HH). -/
theorem last_collision_height_with_substrate_without_gas (RR HH : ℝ) (hRR : 0 < RR) (hHH : 0 < HH) :
    RR / (RR * HH / (RR + HH)) - RR / HH = 1 := by
  field_simp
  ring

end LastCollisionHeightAboveAnEvaporation
